import Mathlib

/-!
# The Condon parabola and its third branch for unequal vibrational frequencies

A diatomic molecule of reduced mass μ has two harmonic potential curves, with angular frequencies ω″ (lower) and ω′ (upper) and minima a distance d apart. A classical Franck–Condon transition preserves nuclear position and momentum.

Here b = v″+½ is the lower vibrational energy in units of ħω″, z = μω″d²/(2ħ) the Huang–Rhys factor, and r = ω′/ω″ the frequency ratio. The coordinate x is measured from the lower minimum in units of √(ħ/(μω″)); the upper minimum lies at √(2z).

The upper vibrational energy in units of ħω′, a = v′+½, is treated as continuous. The Condon locus, where its probability density diverges, has the turning-point branches a₊ = r(√b+√z)² and a₋ = r(√b−√z)². For r ≠ 1 and b above b_c = r⁴z/(1−r²)², it has a third branch a* = b/r+rz/(1−r²). The parameter η = (|r−1|/2)√(b/z) compares frequency mismatch with displacement.
-/

open Real

namespace TheCondonParabolaAndItsThird

/-- For equal frequencies, the upper turning-point branch a = (√b + √z)² satisfies the equation of the Condon parabola, (a − b)² + z² = 2z(a + b). -/
theorem upper_branch_lies_on_condon_parabola (b z : ℝ) (hb : 0 < b) (hz : 0 < z) :
    ((√b + √z) ^ 2 - b) ^ 2 + z ^ 2 = 2 * z * ((√b + √z) ^ 2 + b) := by
  grind

/-- For equal frequencies, the lower turning-point branch a = (√b − √z)² satisfies the equation of the Condon parabola, (a − b)² + z² = 2z(a + b). -/
theorem lower_branch_lies_on_condon_parabola (b z : ℝ) (hb : 0 < b) (hz : 0 < z) :
    ((√b - √z) ^ 2 - b) ^ 2 + z ^ 2 = 2 * z * ((√b - √z) ^ 2 + b) := by
  grind

/-- For unequal frequencies, the upper vibrational energy after a transition at position x, a = [b + r²(x − √(2z))²/2 − x²/2]/r, equals a* − (1 − r²)(x − x*)²/(2r), where x* = −r²√(2z)/(1 − r²). -/
theorem upper_vibrational_energy_as_completed_square (b z r x : ℝ) (hb : 0 < b) (hz : 0 < z) (hr : 0 < r) (hne : 1 - r ^ 2 ≠ 0) :
    (b + r ^ 2 * (x - √(2 * z)) ^ 2 / 2 - x ^ 2 / 2) / r = b / r + r * z / (1 - r ^ 2) - (1 - r ^ 2) * (x + r ^ 2 * √(2 * z) / (1 - r ^ 2)) ^ 2 / (2 * r) := by
  grind

/-- For unequal frequencies, the difference a* − a₊ between the line of the third branch and the upper turning-point branch equals (1 − r²)/r times the square of √b − r²√z/(1 − r²). -/
theorem gap_between_third_branch_and_upper_turning_point_branch (b z r : ℝ) (hb : 0 < b) (hz : 0 < z) (hr : 0 < r) (hne : 1 - r ^ 2 ≠ 0) :
    b / r + r * z / (1 - r ^ 2) - r * (√b + √z) ^ 2 = (1 - r ^ 2) / r * (√b - r ^ 2 * √z / (1 - r ^ 2)) ^ 2 := by
  grind

/-- For unequal frequencies, the value of η² at the threshold b = b_c of the third branch, (r − 1)²r⁴/(4(1 − r²)²), equals the square of r²/(2(1 + r)). -/
theorem squared_mismatch_parameter_at_third_branch_threshold (r : ℝ) (hr : 0 < r) (hne : 4 * (1 - r ^ 2) ^ 2 ≠ 0) :
    (r - 1) ^ 2 * r ^ 4 / (4 * (1 - r ^ 2) ^ 2) = (r ^ 2 / (2 * (1 + r))) ^ 2 := by
  grind

end TheCondonParabolaAndItsThird
